import Mathlib

/-!
# The harmonic-mean law for the etch rate of a compound

A solid with atom fractions x of A and 1 − x of B is etched. A and B share Ns surface sites per area and leave with fluxes a·θ and b·(1 − θ), where θ is A's coverage and a, b are positive constants. Each removal uncovers an atom, a fraction x of these being A, so Ns·dθ/dt = x·(aθ + b(1 − θ)) − aθ, with t the time. The steady total flux is Rs = 1/(x/a + (1 − x)/b), and D = (1 − x)a + xb. The coverages th0, ths and tht are θ initially, in the steady state and at time t. For crystals whose planes differ in composition, M counts atoms removed per area, d is the excess of uncovered A atoms per area over xM, and dth is the change of θ since the start.
-/

open Real

namespace TheHarmonicMeanLawForThe

/-- The steady flux, the weighted harmonic mean of the removal constants, equals ab/D. In D = (1 − x)a + xb each constant is weighted by the atom fraction of the other constituent. -/
theorem steady_flux_eq_product_div_crossed_sum (x a b D Rs : ℝ) (hx : 0 < x) (ha : 0 < a) (hb : 0 < b) (hne : x / a + (1 - x) / b ≠ 0)
    (hne1 : D ≠ 0) (eD : D = (1 - x) * a + x * b) (eRs : Rs = 1 / (x / a + (1 - x) / b)) :
    Rs = a * b / D := by
  subst eRs eD
  field_simp
  ring

/-- The arithmetic mean xa + (1 − x)b of the removal constants minus the steady flux equals x(1 − x)(a − b)²/D. -/
theorem arithmetic_mean_sub_steady_flux (x a b D Rs : ℝ) (hx : 0 < x) (ha : 0 < a) (hb : 0 < b) (hne : x / a + (1 - x) / b ≠ 0)
    (hne1 : D ≠ 0) (eD : D = (1 - x) * a + x * b) (eRs : Rs = 1 / (x / a + (1 - x) / b)) :
    x * a + (1 - x) * b - Rs = x * (1 - x) * (a - b) ^ 2 / D := by
  subst eRs eD
  grind

/-- The coverage ths + (th0 − ths)·exp(−tD/Ns), with ths = xb/D, satisfies the balance for A at every t > 0: Ns times its time derivative equals x times the total removal flux minus the removal flux of A. -/
theorem exponential_relaxation_satisfies_coverage_balance (x a b Ns t th0 D ths tht : ℝ) (hx : 0 < x) (ha : 0 < a) (hb : 0 < b) (hNs : 0 < Ns)
    (ht : 0 < t) (hne : D ≠ 0) (hne1 : (1 - x) * a + x * b ≠ 0)
    (eD : D = (1 - x) * a + x * b) (eths : ths = x * b / D)
    (etht : tht = ths + (th0 - ths) * exp ((-t) * D / Ns)) :
    Ns * deriv (fun t ↦ x * b / ((1 - x) * a + x * b) + (th0 - x * b / ((1 - x) * a + x * b)) * exp ((-t) * ((1 - x) * a + x * b) / Ns)) t = x * (a * tht + b * (1 - tht)) - a * tht := by
  subst etht eths eD
  have hder : HasDerivAt (fun t ↦ x * b / ((1 - x) * a + x * b) + (th0 - x * b / ((1 - x) * a + x * b)) * exp ((-t) * ((1 - x) * a + x * b) / Ns)) _ t :=
    ((((hasDerivAt_id' _).fun_neg.mul_const ((1 - x) * a + x * b)).div_const Ns).exp.const_mul (th0 - x * b / ((1 - x) * a + x * b))).const_add (x * b / ((1 - x) * a + x * b))
  rw [hder.deriv]
  field_simp
  ring

/-- The numbers of A and B atoms removed per area, xM + d − Ns·dth and (1 − x)M − d + Ns·dth, divided by their respective removal constants, add up to M/Rs + (d − Ns·dth)(1/a − 1/b). -/
theorem etch_time_eq_steady_time_add_correction (x a b Ns M d dth Rs : ℝ) (hx : 0 < x) (ha : 0 < a) (hb : 0 < b) (hNs : 0 < Ns)
    (hM : 0 < M) (hne : x / a + (1 - x) / b ≠ 0) (hne1 : Rs ≠ 0)
    (eRs : Rs = 1 / (x / a + (1 - x) / b)) :
    (x * M + d - Ns * dth) / a + ((1 - x) * M - d + Ns * dth) / b = M / Rs + (d - Ns * dth) * (1 / a - 1 / b) := by
  subst eRs
  field_simp
  ring

/-- For x = 1/4 and b = 2a, the steady coverage x·Rs/a of the slower constituent A, which is its share in the control of the rate, equals 2/5. -/
theorem slower_minority_share_eq_two_fifths (a : ℝ) (ha : 0 < a) (hne : 1 / 4 / a + (1 - 1 / 4) / (2 * a) ≠ 0) :
    1 / 4 * (1 / (1 / 4 / a + (1 - 1 / 4) / (2 * a))) / a = 2 / 5 := by
  field_simp
  ring

end TheHarmonicMeanLawForThe
